import Mathlib

/-!
# Carbon contents of coexisting α and γ phases in an ideal interstitial model

Body-centred cubic α and face-centred cubic γ exchange carbon at temperature T. In both phases the metals mix ideally, and carbon randomly fills one interstitial site per metal atom. The carbon contents of the coexisting phases, in moles of carbon per mole of metal, are yas in α and ygs in γ. The symbol kk is exp[−(h^α − h^γ)/(RT)], where h^α and h^γ are the composition-independent molar carbon energies in the two phases and R is the gas constant. The symbol rr stands for the ratio (1 − yas)/(1 − ygs) of the empty-site fractions. The premises are the closed formulas yas = kk(rr − 1)/(1 − kk) and ygs = (rr − 1)/(rr(1 − kk)), with rr and kk positive and kk ≠ 1.
-/

open Real

namespace CarbonContentsOfCoexistingAndPhases

/-- With the closed formulas for the carbon contents, the fraction of empty interstitial sites in α is rr times that in γ. -/
theorem empty_site_fraction_alpha_eq_ratio_mul_gamma (rr kk yas ygs : ℝ) (hrr : 0 < rr) (hkk : 0 < kk) (hne : 1 - kk ≠ 0)
    (hne1 : rr * (1 - kk) ≠ 0) (eyas : yas = kk * (rr - 1) / (1 - kk))
    (eygs : ygs = (rr - 1) / (rr * (1 - kk))) :
    1 - yas = rr * (1 - ygs) := by
  subst eygs eyas
  field_simp
  ring

/-- The closed formulas for the carbon contents satisfy the condition of equal carbon chemical potential in α and γ, written without logarithms or fractions as yas(1 − ygs) = kk ygs(1 − yas). -/
theorem carbon_contents_satisfy_carbon_equilibrium (rr kk yas ygs : ℝ) (hrr : 0 < rr) (hkk : 0 < kk) (hne : 1 - kk ≠ 0)
    (hne1 : rr * (1 - kk) ≠ 0) (eyas : yas = kk * (rr - 1) / (1 - kk))
    (eygs : ygs = (rr - 1) / (rr * (1 - kk))) :
    yas * (1 - ygs) = kk * ygs * (1 - yas) := by
  subst eygs eyas
  field_simp
  ring

end CarbonContentsOfCoexistingAndPhases
